import Mathlib

/-!
# Film potential and body factor of a fully depleted silicon-on-insulator film

An undoped silicon film of thickness t lies between a front oxide of thickness d1 and a buried oxide of thickness d2, each with a gate behind it. The model is one-dimensional and neglects all charge in Poisson's equation. The relative permittivities are ks for the film and ko for both oxides. VG and VB are the front-gate and back-gate voltages relative to the source, each less its flat-band voltage. The silicon-equivalent oxide thicknesses are a = d1·ks/ko and b = d2·ks/ko.

In the potential ((b + t − x)·VG + (a + x)·VB)/(a + t + b), x is the depth in the film from the front interface. In the body factor (a + x)/(b + t − x), x is the depth of the electron centroid at threshold. This factor is minus the derivative of the front-gate threshold voltage with respect to VB, for Boltzmann electrons and a fixed electron sheet density at threshold.
-/

open Real

namespace FilmPotentialAndBodyFactorOf

/-- For the linear film potential, permittivity times potential gradient has the same value in the front oxide as in the film. -/
theorem displacement_continuity_front_oxide_film (x ks ko d1 d2 t VG VB : ℝ) (hx : 0 < x) (hks : 0 < ks) (hko : 0 < ko) (hd1 : 0 < d1)
    (hd2 : 0 < d2) (ht : 0 < t) (hVG : 0 < VG) (hVB : 0 < VB) :
    ko * (((d2 * ks / ko + t - 0) * VG + (d1 * ks / ko + 0) * VB) / (d1 * ks / ko + t + d2 * ks / ko) - VG) / d1 = ks * deriv (fun x ↦ ((d2 * ks / ko + t - x) * VG + (d1 * ks / ko + x) * VB) / (d1 * ks / ko + t + d2 * ks / ko)) x := by
  have hder : HasDerivAt (fun x ↦ ((d2 * ks / ko + t - x) * VG + (d1 * ks / ko + x) * VB) / (d1 * ks / ko + t + d2 * ks / ko)) _ x :=
    ((((hasDerivAt_id' _).const_sub (d2 * ks / ko + t)).mul_const VG).fun_add (((hasDerivAt_id' _).const_add (d1 * ks / ko)).mul_const VB)).div_const (d1 * ks / ko + t + d2 * ks / ko)
  rw [hder.deriv]
  field_simp
  ring

/-- For the linear film potential, permittivity times potential gradient has the same value in the buried oxide as in the film. -/
theorem displacement_continuity_film_buried_oxide (x ks ko d1 d2 t VG VB : ℝ) (hx : 0 < x) (hks : 0 < ks) (hko : 0 < ko) (hd1 : 0 < d1)
    (hd2 : 0 < d2) (ht : 0 < t) (hVG : 0 < VG) (hVB : 0 < VB) :
    ko * (VB - ((d2 * ks / ko + t - t) * VG + (d1 * ks / ko + t) * VB) / (d1 * ks / ko + t + d2 * ks / ko)) / d2 = ks * deriv (fun x ↦ ((d2 * ks / ko + t - x) * VG + (d1 * ks / ko + x) * VB) / (d1 * ks / ko + t + d2 * ks / ko)) x := by
  have hder : HasDerivAt (fun x ↦ ((d2 * ks / ko + t - x) * VG + (d1 * ks / ko + x) * VB) / (d1 * ks / ko + t + d2 * ks / ko)) _ x :=
    ((((hasDerivAt_id' _).const_sub (d2 * ks / ko + t)).mul_const VG).fun_add (((hasDerivAt_id' _).const_add (d1 * ks / ko)).mul_const VB)).div_const (d1 * ks / ko + t + d2 * ks / ko)
  rw [hder.deriv]
  field_simp
  ring

/-- The derivative of the body factor with respect to the centroid depth x is the total equivalent length a + b + t divided by the square of b + t − x, the equivalent distance from the centroid to the back gate. -/
theorem deriv_body_factor_wrt_centroid_depth (x t a b : ℝ) (hx : 0 < x) (ht : 0 < t) (ha : 0 < a) (hb : 0 < b) (hne : b + t - x ≠ 0)
    (hne1 : (b + t - x) ^ 2 ≠ 0) :
    deriv (fun x ↦ (a + x) / (b + t - x)) x = (a + b + t) / (b + t - x) ^ 2 := by
  have hder : HasDerivAt (fun x ↦ (a + x) / (b + t - x)) _ x :=
    ((hasDerivAt_id' _).const_add a).fun_div ((hasDerivAt_id' _).const_sub (b + t)) hne
  rw [hder.deriv]
  ring

end FilmPotentialAndBodyFactorOf
